import Mathlib

/-!
# Threshold voltage of a doped double-gate transistor versus body thickness: three derivatives

A fully depleted, uniformly acceptor-doped silicon slab of thickness t lies between two identical gates. Electrons occupy the ground subband between hard walls. The band bending w(1/4 − u²) is a perturbation; u is the position from the centre divided by t.

The symbols z and b2 change meaning. In the antiderivative, z is a dimensionless wavenumber. In the logarithmic threshold term (nondegenerate electrons), z is the thermal voltage k_BT/q, a2 the subband's effective density of states per area, and b2 a fixed mean electron volume density defining threshold.

In the shift factor, z = w/E_b, with E_b the ground-state box energy, and b2 = 1/6 + 1/(2π²). With threshold defined by a fixed sheet density instead, second-order band bending shifts the thickness of minimum threshold by a relative amount proportional, at leading order, to z²/(3 + b2·z).
-/

open Real

namespace ThresholdVoltageOfADopedDouble

/-- For positive u and z, the derivative of u² sin(zu)/z + 2u cos(zu)/z² − 2 sin(zu)/z³ with respect to u is u² cos(zu), the integrand that occurs in the matrix elements of the band bending. -/
theorem antiderivative_for_band_bending_matrix_elements (u z : ℝ) (hu : 0 < u) (hz : 0 < z) :
    deriv (fun u ↦ u ^ 2 * sin (z * u) / z + 2 * u * cos (z * u) / z ^ 2 - 2 * sin (z * u) / z ^ 3) u = u ^ 2 * cos (z * u) := by
  have hder : HasDerivAt (fun u ↦ u ^ 2 * sin (z * u) / z + 2 * u * cos (z * u) / z ^ 2 - 2 * sin (z * u) / z ^ 3) _ u :=
    (((((hasDerivAt_id' _).fun_pow 2).fun_mul ((hasDerivAt_id' _).const_mul z).sin).div_const z).fun_add ((((hasDerivAt_id' _).const_mul 2).fun_mul ((hasDerivAt_id' _).const_mul z).cos).div_const (z ^ 2))).fun_sub ((((hasDerivAt_id' _).const_mul z).sin.const_mul 2).div_const (z ^ 3))
  rw [hder.deriv]
  field_simp
  ring

/-- With the threshold sheet density equal to b2·t, the term −z·ln(a2/(b2·t)) of the threshold voltage has derivative z/t with respect to the thickness t, that is k_BT/(qt). All four quantities are taken positive. -/
theorem thermal_threshold_term_slope_at_fixed_volume_density (t z a2 b2 : ℝ) (ht : 0 < t) (hz : 0 < z) (ha2 : 0 < a2) (hb2 : 0 < b2) :
    deriv (fun t ↦ (-z) * log (a2 / (b2 * t))) t = z / t := by
  have hder : HasDerivAt (fun t ↦ (-z) * log (a2 / (b2 * t))) _ t :=
    (((hasDerivAt_const _ a2).fun_div ((hasDerivAt_id' _).const_mul b2) (by positivity)).log (by positivity)).const_mul (-z)
  rw [hder.deriv]
  field_simp
  ring

/-- For positive z and b2, the shift factor z²/(3 + b2·z) has derivative z(6 + b2·z)/(3 + b2·z)² with respect to z, the ratio of the band-bending energy w to the box energy. -/
theorem derivative_of_second_order_thickness_shift_factor (z b2 : ℝ) (hz : 0 < z) (hb2 : 0 < b2) :
    deriv (fun z ↦ z ^ 2 / (3 + b2 * z)) z = z * (6 + b2 * z) / (3 + b2 * z) ^ 2 := by
  have hder : HasDerivAt (fun z ↦ z ^ 2 / (3 + b2 * z)) _ z :=
    ((hasDerivAt_id' _).fun_pow 2).fun_div (((hasDerivAt_id' _).const_mul b2).const_add 3) (by positivity)
  rw [hder.deriv]
  ring

end ThresholdVoltageOfADopedDouble
